import Mathlib

/-!
# Oxygen diffusion in silicon by monomers and dimers

Oxygen dissolved in silicon diffuses as single interstitial atoms (monomers) and as dimers of two oxygen atoms. Each species obeys Fick's law, with constant diffusivity d1 for monomers and d2 for dimers. The two are in local equilibrium: at monomer concentration u, the dimer concentration is kk·u², with kk the equilibrium constant. The total concentration of oxygen atoms is tot = u + 2·kk·u². The dimensionless quantity 4·kk·u is called x in the first theorem and b in the second. The effective diffusivity (d1 + x·d2)/(1 + x) is the ratio of the oxygen atom flux to the negative gradient of the total concentration. The monomer concentration at which monomers and dimers carry equal parts of the oxygen flux is ustar = d1/(4·kk·d2).
-/

open Real

namespace OxygenDiffusionInSiliconByMonomers

/-- The derivative of the effective diffusivity (d1 + x·d2)/(1 + x) with respect to x is (d2 − d1)/(1 + x)². -/
theorem deriv_effective_diffusivity (x d1 d2 : ℝ) (hx : 0 < x) (hd1 : 0 < d1) (hd2 : 0 < d2) :
    deriv (fun x ↦ (d1 + x * d2) / (1 + x)) x = (d2 - d1) / (1 + x) ^ 2 := by
  have hder : HasDerivAt (fun x ↦ (d1 + x * d2) / (1 + x)) _ x :=
    (((hasDerivAt_id' _).mul_const d2).const_add d1).fun_div ((hasDerivAt_id' _).const_add 1) (by positivity)
  rw [hder.deriv]
  ring

/-- The fraction of oxygen atoms bound in dimers is b/(2 + b). -/
theorem dimer_bound_fraction_eq (u kk b tot : ℝ) (hu : 0 < u) (hkk : 0 < kk) (eb : b = 4 * kk * u)
    (etot : tot = u + 2 * kk * u ^ 2) :
    2 * kk * u ^ 2 / tot = b / (2 + b) := by
  subst etot eb
  field_simp
  ring

/-- At the monomer concentration ustar, the fraction of oxygen atoms bound in dimers is d1/(2·d2 + d1). -/
theorem dimer_bound_fraction_at_ustar (kk d1 d2 ustar : ℝ) (hkk : 0 < kk) (hd1 : 0 < d1) (hd2 : 0 < d2)
    (eustar : ustar = d1 / (4 * kk * d2)) :
    2 * kk * ustar ^ 2 / (ustar + 2 * kk * ustar ^ 2) = d1 / (2 * d2 + d1) := by
  subst eustar
  field_simp
  ring

end OxygenDiffusionInSiliconByMonomers
